import Mathlib

/-!
# Electron and phonon temperatures in a metal next to a dielectric

Heat flows steadily through a metal touching a dielectric at x = 0. Electrons and phonons obey Fourier's law with constant conductivities ke and kp, and kt = ke + kp. Their temperatures are Te and Tp, and electrons give phonons the power g(Te − Tp) per unit volume. Only phonons pass heat to the dielectric. Q is the total heat flux, positive toward decreasing x, and d = √(ke·kp/(g(ke + kp))) is the length over which the two temperatures merge.

In a thick metal, x is the depth, th is the electron–phonon temperature difference, and T0 is the common linear temperature profile far inside, extrapolated to x = 0. A film fills 0 < x < L between two dielectrics. The parameters ke, kp, g, Q, T0 and L are positive. The theorems take the profiles solving the heat balances as given.
-/

open Real

namespace ElectronAndPhononTemperaturesInA

/-- At depth x > 0 in a thick metal, the electron profile Te = T0 + Q·x/kt + (Q·d/kt)·exp(−x/d) and the phonon profile Tp = T0 + Q·x/kt − (ke/kt)(Q·d/kp)·exp(−x/d) differ by th = (Q·d/kp)·exp(−x/d). -/
theorem thick_metal_temperature_difference (x ke kp g Q T0 d kt Te Tp th : ℝ) (hx : 0 < x) (hke : 0 < ke) (hkp : 0 < kp)
    (hg : 0 < g) (hQ : 0 < Q) (hT0 : 0 < T0) (ed : d = √(ke * kp / (g * (ke + kp))))
    (ekt : kt = ke + kp) (eTe : Te = T0 + Q * x / kt + Q * d / kt * exp ((-x) / d))
    (eTp : Tp = T0 + Q * x / kt - ke / kt * Q * d / kp * exp ((-x) / d))
    (eth : th = Q * d / kp * exp ((-x) / d)) :
    Te - Tp = th := by
  subst eth eTp eTe ekt ed
  field_simp
  ring

/-- The film's profile of the electron–phonon temperature difference, (Q·d/kp)·sinh((L/2 − x)/d)/cosh(L/(2d)) with d written out, has derivative −Q/kp with respect to x at the face x = 0. -/
theorem film_temperature_difference_slope_at_zero (ke kp g Q L : ℝ) (hke : 0 < ke) (hkp : 0 < kp) (hg : 0 < g) (hQ : 0 < Q) (hL : 0 < L) :
    deriv (fun x ↦ Q * √(ke * kp / (g * (ke + kp))) / kp * sinh ((L / 2 - x) / √(ke * kp / (g * (ke + kp)))) / cosh (L / (2 * √(ke * kp / (g * (ke + kp)))))) 0 = (-Q) / kp := by
  have hder : HasDerivAt (fun x ↦ Q * √(ke * kp / (g * (ke + kp))) / kp * sinh ((L / 2 - x) / √(ke * kp / (g * (ke + kp)))) / cosh (L / (2 * √(ke * kp / (g * (ke + kp)))))) _ 0 :=
    ((((hasDerivAt_id' _).const_sub (L / 2)).div_const (√(ke * kp / (g * (ke + kp))))).sinh.const_mul (Q * √(ke * kp / (g * (ke + kp))) / kp)).div_const (cosh (L / (2 * √(ke * kp / (g * (ke + kp))))))
  rw [hder.deriv]
  field_simp
  ring

/-- The same film profile of the electron–phonon temperature difference has derivative −Q/kp with respect to x at the face x = L. -/
theorem film_temperature_difference_slope_at_far_face (ke kp g Q L : ℝ) (hke : 0 < ke) (hkp : 0 < kp) (hg : 0 < g) (hQ : 0 < Q) (hL : 0 < L) :
    deriv (fun x ↦ Q * √(ke * kp / (g * (ke + kp))) / kp * sinh ((L / 2 - x) / √(ke * kp / (g * (ke + kp)))) / cosh (L / (2 * √(ke * kp / (g * (ke + kp)))))) L = (-Q) / kp := by
  have hder : HasDerivAt (fun x ↦ Q * √(ke * kp / (g * (ke + kp))) / kp * sinh ((L / 2 - x) / √(ke * kp / (g * (ke + kp)))) / cosh (L / (2 * √(ke * kp / (g * (ke + kp)))))) _ L :=
    ((((hasDerivAt_id' _).const_sub (L / 2)).div_const (√(ke * kp / (g * (ke + kp))))).sinh.const_mul (Q * √(ke * kp / (g * (ke + kp))) / kp)).div_const (cosh (L / (2 * √(ke * kp / (g * (ke + kp))))))
  rw [hder.deriv]
  simp only [Real.sinh_eq, Real.cosh_eq, Real.tanh_eq_sinh_div_cosh]
  field_simp
  ring

end ElectronAndPhononTemperaturesInA
